import Mathlib

/-!
# Random electric field of donor–acceptor pairs in weakly compensated Si:B

In lightly doped, weakly compensated Si:B, each positively charged donor is paired with its nearest acceptor, which is negatively charged. The pairs are treated as independent, randomly placed and randomly oriented dipoles in a dielectric continuum. In the limit of weak compensation, the field magnitude F at a random point has the probability density P(F) = (4/π) F₀F²/(F² + F₀²)², where F₀ is the most probable field magnitude.

The symbol x has two meanings. In dipole_angular_vector_norm_sq, x = n·k̂ is the cosine of the angle between the unit vector n from the test point to a pair and a fixed unit vector k̂. The component of the pair's dipole field along k̂ is proportional to the scalar product of the dipole direction with the vector 3x n − k̂. In deriv_field_distribution_eq_density, x = F/F₀ is the reduced field magnitude.
-/

open Real

namespace RandomElectricFieldOfDonorAcceptor

/-- For x > 0, the squared components of 3x n − k̂ perpendicular and parallel to k̂, 9x²(1 − x²) and (3x² − 1)², add up to 1 + 3x². -/
theorem dipole_angular_vector_norm_sq (x : ℝ) (hx : 0 < x) :
    9 * x ^ 2 * (1 - x ^ 2) + (3 * x ^ 2 - 1) ^ 2 = 1 + 3 * x ^ 2 := by
  ring

/-- For x > 0, the derivative of the cumulative distribution (2/π)(arctan x − x/(1 + x²)) with respect to the reduced field x is the probability density (4/π) x²/(1 + x²)². -/
theorem deriv_field_distribution_eq_density (x : ℝ) (hx : 0 < x) :
    deriv (fun x ↦ 2 / π * (arctan x - x / (1 + x ^ 2))) x = 4 / π * x ^ 2 / (1 + x ^ 2) ^ 2 := by
  have hder : HasDerivAt (fun x ↦ 2 / π * (arctan x - x / (1 + x ^ 2))) _ x :=
    ((hasDerivAt_id' _).arctan.fun_sub ((hasDerivAt_id' _).fun_div (((hasDerivAt_id' _).fun_pow 2).const_add 1) (by positivity))).const_mul (2 / π)
  rw [hder.deriv]
  field_simp
  ring

end RandomElectricFieldOfDonorAcceptor
